import Mathlib

/-!
# Two-point fit of the excited-atom number of a trapped Bose gas: error coefficients and calibration factors

For ideal bosons in a three-dimensional harmonic trap, with k_BT far above the level spacings and fugacity near 1, the number of atoms outside the ground state is approximated by n = aT³ + bT². Then u = n/T² is a straight line in T, fixed by two counts n₁ and n₂. The geometric mean trap frequency is proportional to a^(−1/3). The ratio r of arithmetic to geometric mean frequency satisfies r³ ∝ b³/a².

X1 and X2 are the two distinct temperatures, and U1 = n₁/X1², U2 = n₂/X2²; all four are positive. As = (U2−U1)/(X2−X1) is the slope a, and Bs = (X2·U1−X1·U2)/(X2−X1) is the intercept b. The dimensionless coefficients ps and qs are U1/(U2−U1) and X1·U2/(X2·U1−X1·U2). The positive calibration factor x multiplies either both temperatures or both counts. Denominators are assumed nonzero.
-/

open Real

namespace TwoPointFitOfTheExcited

/-- At fixed temperatures and fixed U2, the logarithmic derivative of the slope with respect to U1, (U1/a)·∂a/∂U1, equals −ps. -/
theorem slope_relative_sensitivity_to_first_point (U1 U2 X1 X2 As ps : ℝ) (hU1 : 0 < U1) (hU2 : 0 < U2) (hX1 : 0 < X1) (hX2 : 0 < X2)
    (hne : X2 - X1 ≠ 0) (hne1 : U2 - U1 ≠ 0) (hne2 : As ≠ 0)
    (eAs : As = (U2 - U1) / (X2 - X1)) (eps : ps = U1 / (U2 - U1)) :
    U1 * deriv (fun U1 ↦ (U2 - U1) / (X2 - X1)) U1 / As = -ps := by
  subst eps eAs
  have hder : HasDerivAt (fun U1 ↦ (U2 - U1) / (X2 - X1)) _ U1 :=
    ((hasDerivAt_id' _).const_sub U2).div_const (X2 - X1)
  rw [hder.deriv]
  field_simp

/-- At fixed temperatures and fixed U1, the logarithmic derivative of the slope with respect to U2, (U2/a)·∂a/∂U2, equals 1 + ps. -/
theorem slope_relative_sensitivity_to_second_point (U1 U2 X1 X2 As ps : ℝ) (hU1 : 0 < U1) (hU2 : 0 < U2) (hX1 : 0 < X1) (hX2 : 0 < X2)
    (hne : X2 - X1 ≠ 0) (hne1 : U2 - U1 ≠ 0) (hne2 : As ≠ 0)
    (eAs : As = (U2 - U1) / (X2 - X1)) (eps : ps = U1 / (U2 - U1)) :
    U2 * deriv (fun U2 ↦ (U2 - U1) / (X2 - X1)) U2 / As = 1 + ps := by
  subst eps eAs
  have hder : HasDerivAt (fun U2 ↦ (U2 - U1) / (X2 - X1)) _ U2 :=
    ((hasDerivAt_id' _).sub_const U1).div_const (X2 - X1)
  rw [hder.deriv]
  field_simp
  ring

/-- At fixed temperatures and fixed U2, the logarithmic derivative of the intercept with respect to U1, (U1/b)·∂b/∂U1, equals 1 + qs. -/
theorem intercept_relative_sensitivity_to_first_point (U1 U2 X1 X2 Bs qs : ℝ) (hU1 : 0 < U1) (hU2 : 0 < U2) (hX1 : 0 < X1) (hX2 : 0 < X2)
    (hne : X2 - X1 ≠ 0) (hne1 : X2 * U1 - X1 * U2 ≠ 0) (hne2 : Bs ≠ 0)
    (eBs : Bs = (X2 * U1 - X1 * U2) / (X2 - X1)) (eqs : qs = X1 * U2 / (X2 * U1 - X1 * U2)) :
    U1 * deriv (fun U1 ↦ (X2 * U1 - X1 * U2) / (X2 - X1)) U1 / Bs = 1 + qs := by
  subst eqs eBs
  have hder : HasDerivAt (fun U1 ↦ (X2 * U1 - X1 * U2) / (X2 - X1)) _ U1 :=
    (((hasDerivAt_id' _).const_mul X2).sub_const (X1 * U2)).div_const (X2 - X1)
  rw [hder.deriv]
  grind

/-- At fixed temperatures and fixed U1, the logarithmic derivative of the intercept with respect to U2, (U2/b)·∂b/∂U2, equals −qs. -/
theorem intercept_relative_sensitivity_to_second_point (U1 U2 X1 X2 Bs qs : ℝ) (hU1 : 0 < U1) (hU2 : 0 < U2) (hX1 : 0 < X1) (hX2 : 0 < X2)
    (hne : X2 - X1 ≠ 0) (hne1 : X2 * U1 - X1 * U2 ≠ 0) (hne2 : Bs ≠ 0)
    (eBs : Bs = (X2 * U1 - X1 * U2) / (X2 - X1)) (eqs : qs = X1 * U2 / (X2 * U1 - X1 * U2)) :
    U2 * deriv (fun U2 ↦ (X2 * U1 - X1 * U2) / (X2 - X1)) U2 / Bs = -qs := by
  subst eqs eBs
  have hder : HasDerivAt (fun U2 ↦ (X2 * U1 - X1 * U2) / (X2 - X1)) _ U2 :=
    (((hasDerivAt_id' _).const_mul X1).const_sub (X2 * U1)).div_const (X2 - X1)
  rw [hder.deriv]
  field_simp

/-- Multiplying both temperatures by x at fixed counts, which divides U1 and U2 by x², leaves the fitted combination b³/a² unchanged. -/
theorem intercept_cubed_over_slope_squared_invariant_under_temperature_scaling (x U1 U2 X1 X2 As Bs : ℝ) (hx : 0 < x) (hU1 : 0 < U1) (hU2 : 0 < U2) (hX1 : 0 < X1)
    (hX2 : 0 < X2) (hne : X2 - X1 ≠ 0)
    (hne1 : ((U2 / x ^ 2 - U1 / x ^ 2) / (x * X2 - x * X1)) ^ 2 ≠ 0)
    (hne2 : x * X2 - x * X1 ≠ 0) (hne3 : As ^ 2 ≠ 0) (eAs : As = (U2 - U1) / (X2 - X1))
    (eBs : Bs = (X2 * U1 - X1 * U2) / (X2 - X1)) :
    ((x * X2 * U1 / x ^ 2 - x * X1 * U2 / x ^ 2) / (x * X2 - x * X1)) ^ 3 / ((U2 / x ^ 2 - U1 / x ^ 2) / (x * X2 - x * X1)) ^ 2 = Bs ^ 3 / As ^ 2 := by
  subst eBs eAs
  field_simp

/-- Multiplying both counts, and hence U1 and U2, by x at fixed temperatures multiplies the fitted combination b³/a² by x. -/
theorem intercept_cubed_over_slope_squared_scales_with_counts (x U1 U2 X1 X2 As Bs : ℝ) (hx : 0 < x) (hU1 : 0 < U1) (hU2 : 0 < U2) (hX1 : 0 < X1)
    (hX2 : 0 < X2) (hne : X2 - X1 ≠ 0) (hne1 : ((x * U2 - x * U1) / (X2 - X1)) ^ 2 ≠ 0)
    (hne2 : As ^ 2 ≠ 0) (eAs : As = (U2 - U1) / (X2 - X1))
    (eBs : Bs = (X2 * U1 - X1 * U2) / (X2 - X1)) :
    ((X2 * x * U1 - X1 * x * U2) / (X2 - X1)) ^ 3 / ((x * U2 - x * U1) / (X2 - X1)) ^ 2 = x * Bs ^ 3 / As ^ 2 := by
  subst eBs eAs
  field_simp

end TwoPointFitOfTheExcited
